import Mathlib

/-!
# Magnetoresistance and sensor signals of a tunnel junction with a conducting sidewall

A magnetic tunnel junction is shunted by a conducting sidewall. The electrodes are equipotentials, barrier and sidewall are ohmic, and the sidewall conductance does not depend on the magnetic state. M0 is the magnetoresistance ratio of the barrier alone: antiparallel minus parallel resistance, divided by the parallel resistance. G is the barrier conductance in the antiparallel state. The sidewall conductance divided by the barrier conductance is x for the antiparallel state and y for the parallel state. With the sidewall, the measured ratio is M0 / (1 + y · (1 + M0)), equal to M0 / (1 + x).

m is the cosine of the angle between the two magnetisations. The barrier conductance is taken as linear in m, so the total conductance is G · (1 + M0/2 + x + M0 · m/2). At fixed voltage the current is proportional to it. J is the current when the current is held fixed.
-/

open Real

namespace MagnetoresistanceAndSensorSignalsOfA

/-- The derivative of the measured magnetoresistance ratio with respect to the barrier's own ratio M0, at fixed y, is (1 + y) / (1 + y · (1 + M0))². -/
theorem deriv_measured_ratio_wrt_barrier_ratio (M0 y : ℝ) (hM0 : 0 < M0) (hy : 0 < y) :
    deriv (fun M0 ↦ M0 / (1 + y * (1 + M0))) M0 = (1 + y) / (1 + y * (1 + M0)) ^ 2 := by
  have hder : HasDerivAt (fun M0 ↦ M0 / (1 + y * (1 + M0))) _ M0 :=
    (hasDerivAt_id' _).fun_div ((((hasDerivAt_id' _).const_add 1).const_mul y).const_add 1) (by positivity)
  rw [hder.deriv]
  ring

/-- For perpendicular magnetisations (m = 0), the logarithmic derivative of the total conductance with respect to m is M0 / (2 · (1 + M0/2 + x)). -/
theorem log_deriv_total_conductance_at_perpendicular (M0 x G : ℝ) (hM0 : 0 < M0) (hx : 0 < x) (hG : 0 < G) :
    deriv (fun m ↦ log (G * (1 + M0 / 2 + x + M0 * m / 2))) 0 = M0 / (2 * (1 + M0 / 2 + x)) := by
  have hder : HasDerivAt (fun m ↦ log (G * (1 + M0 / 2 + x + M0 * m / 2))) _ 0 :=
    (((((hasDerivAt_id' _).const_mul M0).div_const 2).const_add (1 + M0 / 2 + x)).const_mul G).log (by positivity)
  rw [hder.deriv]
  field_simp
  ring

/-- At fixed current J, the derivative of the junction voltage with respect to m at m = 0 is −J · M0 / (2 · G · (1 + M0/2 + x)²). -/
theorem deriv_voltage_at_fixed_current_at_perpendicular (M0 x G J : ℝ) (hM0 : 0 < M0) (hx : 0 < x) (hG : 0 < G) (hJ : 0 < J)
    (hne : G * (1 + M0 / 2 + x + M0 * 0 / 2) ≠ 0) :
    deriv (fun m ↦ J / (G * (1 + M0 / 2 + x + M0 * m / 2))) 0 = (-J) * M0 / (2 * G * (1 + M0 / 2 + x) ^ 2) := by
  have hder : HasDerivAt (fun m ↦ J / (G * (1 + M0 / 2 + x + M0 * m / 2))) _ 0 :=
    (hasDerivAt_const _ J).fun_div (((((hasDerivAt_id' _).const_mul M0).div_const 2).const_add (1 + M0 / 2 + x)).const_mul G) (by positivity)
  rw [hder.deriv]
  field_simp
  ring

/-- The sidewall divides the fixed-current voltage signal at m = 0 by (1 + x / (1 + M0/2))² and the magnetoresistance ratio by 1 + x. The first divisor minus the second equals x / (1 + M0/2)² times (x + 1 − M0²/4). -/
theorem voltage_signal_divisor_sub_ratio_divisor (M0 x : ℝ) (hM0 : 0 < M0) (hx : 0 < x) :
    (1 + x / (1 + M0 / 2)) ^ 2 - (1 + x) = x / (1 + M0 / 2) ^ 2 * (x + 1 - M0 ^ 2 / 4) := by
  field_simp
  ring

end MagnetoresistanceAndSensorSignalsOfA
